import Mathlib

/-!
# The biased-random-walk kernel for collisional energy transfer

During a collision of fixed duration, a molecule's energy diffuses from E to E′, obeying detailed balance with the equilibrium distribution f ∝ ρ(E)·exp(−E/kT) (density of states ρ, bath temperature T). The diffusion coefficient Ds and the slope zz = −d ln f/dE are held constant, and the energy axis is extended to the whole real line.

In the first theorem, x = E′ − E is the energy transfer, ss = √(Ds × collision duration) is an energy, and Pfor is the kernel P(E′,E), the probability density of that transfer.

In the second, x = (E′ − E₀)/(E₀ + E_z), with initial energy E₀ and zero-point offset E_z. For n vibrations with ρ ∝ (E + E_z)ⁿ⁻¹ and zz fixed at its value at E₀, the ratio of reverse to forward equilibrium flux, using the full f, is [(1 + x)·exp(−x)]ⁿ⁻¹.
-/

open Real

namespace TheBiasedRandomWalkKernelFor

/-- For positive Ds, zz and ss, the Gaussian in x with mean −zz·Ds·t and variance 2·Ds·t, evaluated at the collision duration t = ss²/Ds, equals the kernel Pfor, the Gaussian with mean −zz·ss² and variance 2·ss². -/
theorem drifting_gaussian_at_collision_end_eq_kernel (x Ds zz ss Pfor : ℝ) (hDs : 0 < Ds) (hzz : 0 < zz) (hss : 0 < ss)
    (ePfor : Pfor = exp ((-(x + zz * ss ^ 2) ^ 2) / (4 * ss ^ 2)) / √(4 * π * ss ^ 2)) :
    exp ((-(x + zz * Ds * (ss ^ 2 / Ds)) ^ 2) / (4 * Ds * (ss ^ 2 / Ds))) / √(4 * π * Ds * (ss ^ 2 / Ds)) = Pfor := by
  subst ePfor
  field_simp

/-- The base (1 + x)·exp(−x) of the reverse-to-forward flux ratio has derivative −x·exp(−x) with respect to the scaled energy transfer x. -/
theorem deriv_flux_ratio_base (x : ℝ) :
    deriv (fun x ↦ (1 + x) * exp (-x)) x = (-x) * exp (-x) := by
  have hder : HasDerivAt (fun x ↦ (1 + x) * exp (-x)) _ x :=
    ((hasDerivAt_id' _).const_add 1).fun_mul (hasDerivAt_id' _).fun_neg.exp
  rw [hder.deriv]
  ring

end TheBiasedRandomWalkKernelFor
